import Mathlib

/-!
# Neutralised zone at a dissolving resist surface

An acidic resist film dissolves in aqueous base, and its surface recedes at the constant speed v. Between the surface and the intact film lies a neutralised zone. Free base diffuses through it as one neutral species with the constant coefficient D. The acid groups are immobile, have the density ca, and each binds one unit of base instantly and irreversibly. The film does not swell.

The free base concentration is c0 just inside the surface and Cz at the depth z below the moving surface, in a zone of steady thickness.

For the growth of the zone from zero thickness, the concentration profile is taken as quasi-steady. Here r is the ratio c0/ca, and u = vδ/D is the scaled form of the current thickness δ. The scaled time is v²t/D, with t the time since the start of dissolution.
-/

open Real

namespace NeutralisedZoneAtADissolvingResist

/-- For the exponential steady profile, the diffusive flux of free base at depth z equals the recession speed times the sum of the free base concentration there and the acid group density. -/
theorem steady_profile_satisfies_base_balance (D v ca c0 z Cz : ℝ) (hD : 0 < D) (hv : 0 < v) (hca : 0 < ca) (hc0 : 0 < c0) (hz : 0 < z)
    (eCz : Cz = (c0 + ca) * exp ((-v) * z / D) - ca) :
    (-D) * deriv (fun z ↦ (c0 + ca) * exp ((-v) * z / D) - ca) z = v * (Cz + ca) := by
  subst eCz
  have hder : HasDerivAt (fun z ↦ (c0 + ca) * exp ((-v) * z / D) - ca) _ z :=
    ((((hasDerivAt_id' _).const_mul (-v)).div_const D).exp.const_mul (c0 + ca)).sub_const ca
  rw [hder.deriv]
  field_simp
  ring

/-- At zero depth, the exponential steady profile takes the value c0. -/
theorem steady_profile_at_surface (D v ca c0 : ℝ) (hD : 0 < D) (hv : 0 < v) (hca : 0 < ca) (hc0 : 0 < c0) :
    (c0 + ca) * exp ((-v) * 0 / D) - ca = c0 := by
  norm_num

/-- The derivative of the scaled growth time −(u + r ln((1 + r − eᵘ)/r))/(1 + r) with respect to the scaled thickness u is (eᵘ − 1)/(1 + r − eᵘ), where eᵘ differs from 1 + r. -/
theorem deriv_scaled_growth_time (r u : ℝ) (hr : 0 < r) (hu : 0 < u) (hne : 1 + r - exp u ≠ 0) :
    deriv (fun u ↦ (-(u + r * log ((1 + r - exp u) / r))) / (1 + r)) u = (exp u - 1) / (1 + r - exp u) := by
  have hder : HasDerivAt (fun u ↦ (-(u + r * log ((1 + r - exp u) / r))) / (1 + r)) _ u :=
    ((hasDerivAt_id' _).fun_add (((((hasDerivAt_id' _).exp.const_sub (1 + r)).div_const r).log (by positivity)).const_mul r)).fun_neg.div_const (1 + r)
  rw [hder.deriv]
  field_simp
  ring

end NeutralisedZoneAtADissolvingResist
